import Mathlib

/-!
# Wordline coupling and the pedestal of a DRAM storage node

A DRAM node is written to bitline voltage vb; the wordline then falls from vh to vl at constant speed rate. Only the channel current z (square law, gain factor bt) charges the node, which floats after cutoff. The node has capacitance a to fixed potentials and overlap capacitance b to the wordline; g is half the gate-to-channel capacitance. Its charge is a·(node voltage) + b·(node voltage − wordline voltage), minus g·(storage-end overdrive) while conducting. An overdrive is wordline voltage minus channel-end voltage minus the constant threshold vt; u is the bitline-end overdrive. lag is vb minus the node voltage, v the node voltage at cutoff. The pedestal is the node's final drop below vb. Zeros are written at 0 (threshold vta), ones at supply voltage vd (threshold vtb). The theorems are algebraic identities with all variables assumed positive.
-/

open Real

namespace WordlineCouplingAndThePedestalOf

/-- During conduction, the rate of change −rate of the bitline-end overdrive plus the rate of change ((b + g)·rate − z)/(a + b + g) of the lag equals −(a·rate + z)/(a + b + g). -/
theorem storage_end_overdrive_rate (a b g rate z : ℝ) (ha : 0 < a) (hb : 0 < b) (hg : 0 < g) (hrate : 0 < rate) (hz : 0 < z) :
    (-rate) + ((b + g) * rate - z) / (a + b + g) = (-(a * rate + z)) / (a + b + g) := by
  field_simp
  ring

/-- With the wordline at vl and the node at v − b/(a + b)·(v + vt − vl), the charge on the node's two capacitances equals a·v − b·vt, the charge trapped at cutoff. -/
theorem final_node_voltage_conserves_trapped_charge (a b v vt vl : ℝ) (ha : 0 < a) (hb : 0 < b) (hv : 0 < v) (hvt : 0 < vt) (hvl : 0 < vl) :
    a * (v - b / (a + b) * (v + vt - vl)) + b * (v - b / (a + b) * (v + vt - vl) - vl) = a * v - b * vt := by
  field_simp
  ring

/-- With the wordline at vl and the node at v − b/(a + b)·(v + vt − vl), the storage-end overdrive equals −(1 − b/(a + b)) times v + vt − vl, the wordline fall remaining after cutoff. -/
theorem final_storage_end_overdrive (a b v vt vl : ℝ) (ha : 0 < a) (hb : 0 < b) (hv : 0 < v) (hvt : 0 < vt) (hvl : 0 < vl) :
    vl - (v - b / (a + b) * (v + vt - vl)) - vt = (-(1 - b / (a + b))) * (v + vt - vl) := by
  ring

/-- The lag at cutoff plus the drop of the floating node, b/(a + b)·(vb − lag + vt − vl), equals the slow-ramp pedestal b/(a + b)·(vb + vt − vl) plus the fraction 1 − b/(a + b) of that lag. -/
theorem total_drop_is_slow_ramp_pedestal_plus_lag_term (a b vt vl vb lag : ℝ) (ha : 0 < a) (hb : 0 < b) (hvt : 0 < vt) (hvl : 0 < vl)
    (hvb : 0 < vb) (hlag : 0 < lag) :
    lag + b / (a + b) * (vb - lag + vt - vl) = b / (a + b) * (vb + vt - vl) + (1 - b / (a + b)) * lag := by
  ring

/-- With positive overdrives u at the bitline end and u + lag at the storage end, the square-law channel current equals bt·(u·lag + lag²/2). -/
theorem triode_current_in_terms_of_lag (lag u bt : ℝ) (hlag : 0 < lag) (hu : 0 < u) (hbt : 0 < bt) :
    bt / 2 * ((u + lag) ^ 2 - u ^ 2) = bt * (u * lag + lag ^ 2 / 2) := by
  ring

/-- The node's charge at cutoff with the node still at vb exceeds its charge at the start of the ramp by the coupling capacitance b + g times the initial overdrive vh − vb − vt. -/
theorem charge_gained_up_to_cutoff_without_lag (a b g vt vh vb : ℝ) (ha : 0 < a) (hb : 0 < b) (hg : 0 < g) (hvt : 0 < vt) (hvh : 0 < vh)
    (hvb : 0 < vb) :
    a * vb - b * vt - (a * vb + b * (vb - vh) - g * (vh - vb - vt)) = (b + g) * (vh - vb - vt) := by
  ring

/-- The divider ratio b/(a + b) applied to the whole wordline swing vh − vl, minus the slow-ramp pedestal, equals that ratio times the initial overdrive vh − vb − vt. -/
theorem full_swing_estimate_minus_slow_ramp_pedestal (a b vt vl vh vb : ℝ) (ha : 0 < a) (hb : 0 < b) (hvt : 0 < vt) (hvl : 0 < vl)
    (hvh : 0 < vh) (hvb : 0 < vb) :
    b / (a + b) * (vh - vl) - b / (a + b) * (vb + vt - vl) = b / (a + b) * (vh - vb - vt) := by
  ring

/-- The capacitance a + b times the slow-ramp voltage window between a stored one and a stored zero, vd − b/(a + b)·(vd + vtb − vta), equals their difference in trapped charge, a·vd − b·(vtb − vta). -/
theorem capacitance_times_window_is_trapped_charge_difference (a b vd vta vtb : ℝ) (ha : 0 < a) (hb : 0 < b) (hvd : 0 < vd) (hvta : 0 < vta)
    (hvtb : 0 < vtb) :
    (a + b) * (vd - b / (a + b) * (vd + vtb - vta)) = a * vd - b * (vtb - vta) := by
  field_simp
  ring

end WordlineCouplingAndThePedestalOf
